import Mathlib

/-!
# Gate width and loss of an N-throw series FET switch

An N-throw series FET switch works at angular frequency ω between source and load impedances Z₀. At gate width W, the on arm is a resistance r/W and each of the n = N−1 off arms is a capacitance cW, grounded unless stated otherwise. Put b = nωcWZ₀ and k = nωrc, so k/b is the on resistance divided by Z₀. The excess loss 1/|S₂₁|²−1 is taken from the chain matrix as L = k/b + k²/(4b²) + (b+k)²/4, called Lf. Further, ep is ε = (2k)^(1/3), u = b/ε, and Lu is L at b = εu, k = ε³/2; pu and qu are its coefficients of ε² and ε⁴. For small ε, the leading-order loss is k/b + b²/4. Terminating the unused ports in resistances τZ₀ multiplies its term b²/4 by κ = 1 + 4τ/n.
-/

open Real

namespace GateWidthAndLossOfAn

/-- For positive b and k, the derivative of the excess loss with respect to the normalized off susceptance b, at fixed k, is −k/b² − k²/(2b³) + (b + k)/2. -/
theorem excess_loss_derivative (b k : ℝ) (hb : 0 < b) (hk : 0 < k) :
    deriv (fun b ↦ k / b + k ^ 2 / (4 * b ^ 2) + (b + k) ^ 2 / 4) b = (-k) / b ^ 2 - k ^ 2 / (2 * b ^ 3) + (b + k) / 2 := by
  have hder : HasDerivAt (fun b ↦ k / b + k ^ 2 / (4 * b ^ 2) + (b + k) ^ 2 / 4) _ b :=
    (((hasDerivAt_const _ k).fun_div (hasDerivAt_id' _) (by positivity)).fun_add ((hasDerivAt_const _ (k ^ 2)).fun_div (((hasDerivAt_id' _).fun_pow 2).const_mul 4) (by positivity))).fun_add ((((hasDerivAt_id' _).add_const k).fun_pow 2).div_const 4)
  rw [hder.deriv]
  field_simp
  ring

/-- For positive b and k, the derivative dL/db multiplied by 2b³ equals the quartic b⁴ + kb³ − 2kb − k². -/
theorem scaled_loss_derivative_eq_quartic (b k : ℝ) (hb : 0 < b) (hk : 0 < k) :
    2 * b ^ 3 * deriv (fun b ↦ k / b + k ^ 2 / (4 * b ^ 2) + (b + k) ^ 2 / 4) b = b ^ 4 + k * b ^ 3 - 2 * k * b - k ^ 2 := by
  have hder : HasDerivAt (fun b ↦ k / b + k ^ 2 / (4 * b ^ 2) + (b + k) ^ 2 / 4) _ b :=
    (((hasDerivAt_const _ k).fun_div (hasDerivAt_id' _) (by positivity)).fun_add ((hasDerivAt_const _ (k ^ 2)).fun_div (((hasDerivAt_id' _).fun_pow 2).const_mul 4) (by positivity))).fun_add ((((hasDerivAt_id' _).add_const k).fun_pow 2).div_const 4)
  rw [hder.deriv]
  field_simp
  ring

/-- With b = εu and k = ε³/2, the excess loss is exactly ε²·pu + ε⁴·qu + ε⁶/16, where pu = 1/(2u) + u²/4 and qu = 1/(16u²) + u/4. -/
theorem excess_loss_in_powers_of_epsilon (u ep Lu pu qu : ℝ) (hu : 0 < u) (hep : 0 < ep)
    (eLu : Lu = ep ^ 3 / 2 / (ep * u) + (ep ^ 3 / 2) ^ 2 / (4 * (ep * u) ^ 2) + (ep * u + ep ^ 3 / 2) ^ 2 / 4)
    (epu : pu = 1 / (2 * u) + u ^ 2 / 4) (equ : qu = 1 / (16 * u ^ 2) + u / 4) :
    Lu = ep ^ 2 * pu + ep ^ 4 * qu + ep ^ 6 / 16 := by
  subst equ epu eLu
  field_simp
  ring

/-- At the width where b = ε, the excess loss is exactly (3/4)ε² + (5/16)ε⁴ + ε⁶/16. -/
theorem excess_loss_at_b_eq_epsilon (ep : ℝ) (hep : 0 < ep) :
    ep ^ 3 / 2 / (ep * 1) + (ep ^ 3 / 2) ^ 2 / (4 * (ep * 1) ^ 2) + (ep * 1 + ep ^ 3 / 2) ^ 2 / 4 = 3 / 4 * ep ^ 2 + 5 / 16 * ep ^ 4 + ep ^ 6 / 16 := by
  field_simp
  ring

/-- At b = εu, the leading-order loss ε²/(2u) + (εu)²/4 minus (3/4)ε² equals ε²(u − 1)²(u + 2)/(4u). -/
theorem leading_order_loss_gap_factorization (u ep : ℝ) (hu : 0 < u) (hep : 0 < ep) :
    ep ^ 2 / (2 * u) + (ep * u) ^ 2 / 4 - 3 / 4 * ep ^ 2 = ep ^ 2 * (u - 1) ^ 2 * (u + 2) / (4 * u) := by
  field_simp
  ring

/-- With the normalized on resistance ρ = k/b, the power-balance expression for the excess loss, ρ + b²/4 + ρ²/4 + b²ρ(2 + ρ)/4, equals the chain-matrix expression Lf. -/
theorem power_balance_loss_eq_chain_matrix_loss (b k Lf : ℝ) (hb : 0 < b) (hk : 0 < k)
    (eLf : Lf = k / b + k ^ 2 / (4 * b ^ 2) + (b + k) ^ 2 / 4) :
    k / b + b ^ 2 / 4 + (k / b) ^ 2 / 4 + b ^ 2 * (k / b) * (2 + k / b) / 4 = Lf := by
  subst eLf
  field_simp
  ring

/-- At u times the width where b = ε, the leading-order loss coefficient pu divided by 3/4, its value at u = 1, is 1 + (u − 1)²(u + 2)/(3u). -/
theorem leading_order_loss_ratio_at_scaled_width (u pu : ℝ) (hu : 0 < u) (epu : pu = 1 / (2 * u) + u ^ 2 / 4) :
    pu / (3 / 4) = 1 + (u - 1) ^ 2 * (u + 2) / (3 * u) := by
  subst epu
  field_simp
  ring

/-- The factor κ = 1 + 4/n for matched unused ports (τ = 1) equals (N + 3)/(N − 1), where N = n + 1 is the number of throws. -/
theorem matched_termination_factor_in_terms_of_throws (n : ℝ) (hn : 0 < n) (hne : n + 1 - 1 ≠ 0) :
    1 + 4 / n = (n + 1 + 3) / (n + 1 - 1) := by
  field_simp
  ring

end GateWidthAndLossOfAn
